import Mathlib

/-!
# Thermal conductivity of a hot crystal with a lower limit on the phonon mean free path

An isotropic crystal with nn atoms per volume carries heat by classical lattice waves in three branches, all with speed vv and ω = vv·k, filled up to a cutoff frequency ω_D. The mean free path of a mode is B/(ω²T), with B constant, but never shorter than a fixed interatomic length dd. T is the temperature, kk is the Boltzmann constant, and Ta is the temperature at which the modes at ω_D reach the path dd. Up to Ta the thermal conductivity is aS/T, with aS = 3·nn·kk·vv·dd·Ta. From Ta upwards it follows the law treated here, which is nn·kk·vv times the mean free path averaged over all modes. The reduced temperature is t = T/Ta.
-/

open Real

namespace ThermalConductivityOfAHotCrystal

/-- The conductivity written with the average mean free path dd·(1 + 2(Ta/T)^(3/2)) equals aS/T times the factor (2/3)·(Ta/T)^(1/2) + T/(3Ta). -/
theorem conductivity_from_mean_path_eq_standard_form (T Ta dd vv nn kk aS : ℝ) (hT : 0 < T) (hTa : 0 < Ta) (hdd : 0 < dd) (hvv : 0 < vv)
    (hnn : 0 < nn) (hkk : 0 < kk) (eaS : aS = 3 * nn * kk * vv * dd * Ta) :
    nn * kk * vv * dd * (1 + 2 * (√(Ta / T)) ^ 3) = aS / T * (2 / 3 * √(Ta / T) + T / (3 * Ta)) := by
  subst eaS
  grind

/-- The conductivity law in units of aS/Ta, 1/3 + (2/3)·t^(−3/2), has the derivative −t^(−5/2) with respect to the reduced temperature t. -/
theorem deriv_reduced_conductivity (t : ℝ) (ht : 0 < t) :
    deriv (fun t ↦ 1 / 3 + 2 / 3 * (1 / (√t) ^ 3)) t = -(1 / (√t) ^ 5) := by
  have hder : HasDerivAt (fun t ↦ 1 / 3 + 2 / 3 * (1 / (√t) ^ 3)) _ t :=
    (((hasDerivAt_const _ 1).fun_div (((hasDerivAt_id' _).sqrt (by positivity)).fun_pow 3) (by positivity)).const_mul (2 / 3)).const_add (1 / 3)
  rw [hder.deriv]
  field_simp
  ring

/-- The ratio of the conductivity law to the continued curve aS/T, (2/3)·t^(−1/2) + t/3, has the derivative (1 − t^(−3/2))/3 with respect to the reduced temperature t. -/
theorem deriv_ratio_to_inverse_temperature_law (t : ℝ) (ht : 0 < t) :
    deriv (fun t ↦ 2 / 3 * (1 / √t) + t / 3) t = (1 - 1 / (√t) ^ 3) / 3 := by
  have hder : HasDerivAt (fun t ↦ 2 / 3 * (1 / √t) + t / 3) _ t :=
    (((hasDerivAt_const _ 1).fun_div ((hasDerivAt_id' _).sqrt (by positivity)) (by positivity)).const_mul (2 / 3)).fun_add ((hasDerivAt_id' _).div_const 3)
  rw [hder.deriv]
  ring

end ThermalConductivityOfAHotCrystal
